import Mathlib

/-!
# Pair cost of conflicting features on k masks

The features of a layout are distributed over k masks, each feature being printed whole on one mask. Two features conflict if their centre-to-centre distance is below the smallest distance permitted on one mask. Each mask is represented by a unit vector, and every two different mask vectors have the inner product −1/(k − 1). A feature carries the vector of its mask. A conflicting pair whose vectors have the inner product t is assigned the cost (1 + (k − 1)·t)/k. In the theorems, k is the number of masks, treated as a positive real number, and the value of t is inserted directly.
-/

open Real

namespace PairCostOfConflictingFeaturesOn

/-- For two conflicting features on the same mask, whose vectors have the inner product 1, the pair cost is 1. -/
theorem pair_cost_same_mask_eq_one (k : ℝ) (hk : 0 < k) :
    (1 + (k - 1) * 1) / k = 1 := by
  field_simp
  ring

/-- For two conflicting features on different masks, whose vectors have the inner product −1/(k − 1), the pair cost is 0. Here k is different from 1. -/
theorem pair_cost_different_masks_eq_zero (k : ℝ) (hk : 0 < k) (hne : k - 1 ≠ 0) :
    (1 + (k - 1) * ((-1) / (k - 1))) / k = 0 := by
  field_simp
  ring

end PairCostOfConflictingFeaturesOn
